import Mathlib

/-!
# Oxygen capture by a renewed titanium film: sensitivities of the inferred sticking probability and capacity

A continuously renewed titanium film captures oxygen. Per unit area, molecules arrive at rate F and titanium atoms at rate Rt. The sticking probability is S(1 − θ), where θ is the fraction of occupied sites, and each surface titanium atom can hold G molecules on average. Each new atom arrives bare and buries a random surface atom with its molecules; nothing desorbs, and buried sites capture nothing. In the steady state the capture rate per area Q obeys 1/Q = 1/(S·F) + 1/(G·Rt).

Two readings at different pressures have inverse arrival rates x1 = 1/F₁ and x2 = 1/F₂ and capture rates q1 and q2. They give the bare-surface sticking probability S = (x1 − x2)/(1/q1 − 1/q2) and the capacity G = (x1 − x2)/(Rt·(x1/q2 − x2/q1)). The theorems take these formulas as premises. The relative sensitivity of y to z means (z/y)·∂y/∂z, with the other inputs fixed.
-/

open Real

namespace OxygenCaptureByARenewedTitanium

/-- The relative sensitivity of the inferred sticking probability S to the first capture rate q1 is (1/q1)/(1/q1 − 1/q2). -/
theorem sticking_probability_relative_sensitivity_to_first_capture_rate (x1 x2 q1 q2 S : ℝ) (hx1 : 0 < x1) (hx2 : 0 < x2) (hq1 : 0 < q1) (hq2 : 0 < q2)
    (hne : 1 / q1 - 1 / q2 ≠ 0) (hne1 : S ≠ 0) (eS : S = (x1 - x2) / (1 / q1 - 1 / q2)) :
    q1 * deriv (fun q1 ↦ (x1 - x2) / (1 / q1 - 1 / q2)) q1 / S = 1 / q1 / (1 / q1 - 1 / q2) := by
  subst eS
  have hder : HasDerivAt (fun q1 ↦ (x1 - x2) / (1 / q1 - 1 / q2)) _ q1 :=
    (hasDerivAt_const _ (x1 - x2)).fun_div (((hasDerivAt_const _ 1).fun_div (hasDerivAt_id' _) (by positivity)).sub_const (1 / q2)) hne
  rw [hder.deriv]
  grind

/-- The relative sensitivity of the inferred sticking probability S to the second capture rate q2 is −(1/q2)/(1/q1 − 1/q2). -/
theorem sticking_probability_relative_sensitivity_to_second_capture_rate (x1 x2 q1 q2 S : ℝ) (hx1 : 0 < x1) (hx2 : 0 < x2) (hq1 : 0 < q1) (hq2 : 0 < q2)
    (hne : 1 / q1 - 1 / q2 ≠ 0) (hne1 : S ≠ 0) (eS : S = (x1 - x2) / (1 / q1 - 1 / q2)) :
    q2 * deriv (fun q2 ↦ (x1 - x2) / (1 / q1 - 1 / q2)) q2 / S = (-(1 / q2)) / (1 / q1 - 1 / q2) := by
  subst eS
  have hder : HasDerivAt (fun q2 ↦ (x1 - x2) / (1 / q1 - 1 / q2)) _ q2 :=
    (hasDerivAt_const _ (x1 - x2)).fun_div (((hasDerivAt_const _ 1).fun_div (hasDerivAt_id' _) (by positivity)).const_sub (1 / q1)) hne
  rw [hder.deriv]
  grind

/-- The relative sensitivity of the inferred capacity G per titanium atom to the titanium arrival rate Rt is −1. -/
theorem capacity_relative_sensitivity_to_titanium_rate_eq_neg_one (Rt x1 x2 q1 q2 G : ℝ) (hRt : 0 < Rt) (hx1 : 0 < x1) (hx2 : 0 < x2) (hq1 : 0 < q1)
    (hq2 : 0 < q2) (hne : Rt * (x1 / q2 - x2 / q1) ≠ 0) (hne1 : G ≠ 0)
    (eG : G = (x1 - x2) / (Rt * (x1 / q2 - x2 / q1))) :
    Rt * deriv (fun Rt ↦ (x1 - x2) / (Rt * (x1 / q2 - x2 / q1))) Rt / G = -1 := by
  subst eG
  have hder : HasDerivAt (fun Rt ↦ (x1 - x2) / (Rt * (x1 / q2 - x2 / q1))) _ Rt :=
    (hasDerivAt_const _ (x1 - x2)).fun_div ((hasDerivAt_id' _).mul_const (x1 / q2 - x2 / q1)) hne
  rw [hder.deriv]
  grind

end OxygenCaptureByARenewedTitanium
